import Mathlib

/-!
# Residual of a quadratic wafer distortion after field-by-field linear correction

A new layer is exposed field by field over a distorted wafer pattern, without noise. Along one axis, a feature at nominal position x is displaced by u0+u1·x+c·x², with shift u0, stretch u1 and quadratic coefficient c. A field has centre x0, width f and local coordinate s = x−x0. The exposure applies the correction a+b·s, with offset a = c·x0²+p+u0+u1·x0 and scaling b = 2c·x0+q+u1. Thus p and q are the departures of offset and scaling from the tangent at the field centre. The residual is distortion minus correction.

Two least-squares results are taken as given. Fitting over the whole field yields p = c·f²/12, q = 0 and a root mean square (rms) residual |c|·f²/(6√5). Fitting to n ≥ 2 equally spaced alignment marks, the outermost at the field edges, yields q = 0 and p/(c·f²) = (n+1)/(12(n−1)).
-/

open Real

namespace ResidualOfAQuadraticWaferDistortion

/-- For given p and q, the residual at local coordinate s is c·s² − p − q·s, whatever the field centre x0, the shift u0 and the stretch u1. -/
theorem residual_independent_of_field_centre_shift_and_stretch (c x0 p q s u0 u1 : ℝ) :
    u0 + u1 * (x0 + s) + c * (x0 + s) ^ 2 - (c * x0 ^ 2 + p + u0 + u1 * x0) - (2 * c * x0 + q + u1) * s = c * s ^ 2 - p - q * s := by
  ring

/-- The least-squares residual c·(s² − f²/12) vanishes at s = f/(2√3). -/
theorem least_squares_residual_zero (c f : ℝ) (hf : 0 < f) :
    c * ((f / (2 * √3)) ^ 2 - f ^ 2 / 12) = 0 := by
  field_simp
  rw [Real.sq_sqrt (by positivity)]
  ring

/-- At the field edge s = f/2, the least-squares residual equals √5 times c·f²/(6√5), the quantity whose magnitude is the least-squares rms. -/
theorem least_squares_edge_residual (c f : ℝ) (hf : 0 < f) :
    c * ((f / 2) ^ 2 - f ^ 2 / 12) = √5 * c * f ^ 2 / (6 * √5) := by
  field_simp
  ring

/-- The residuals at the two field edges, added together, minus twice the residual at the centre give c·f²/2, for any p and q. -/
theorem residual_second_difference_independent_of_correction (c p q f : ℝ) (hf : 0 < f) :
    c * ((-f) / 2) ^ 2 - p - q * ((-f) / 2) - 2 * (c * 0 ^ 2 - p - q * 0) + (c * (f / 2) ^ 2 - p - q * (f / 2)) = c * f ^ 2 / 2 := by
  ring

/-- For the distortion c·x², take adjacent fields of width f centred at x0 and x0 + f, both corrected with q = 0 and the same p. Their corrections are equal at the shared boundary. -/
theorem correction_continuous_at_field_boundary (c x0 p f : ℝ) (hf : 0 < f) :
    c * x0 ^ 2 + p + 2 * c * x0 * f / 2 = c * (x0 + f) ^ 2 + p - 2 * c * (x0 + f) * f / 2 := by
  ring

/-- The offset coefficient (n+1)/(12(n−1)) of the fit to n marks equals the whole-field least-squares value 1/12 plus 1/(6(n−1)). -/
theorem n_mark_offset_coefficient_excess (n : ℝ) (hn : 0 < n) (hne : 12 * (n - 1) ≠ 0) (hne1 : 6 * (n - 1) ≠ 0) :
    (n + 1) / (12 * (n - 1)) = 1 / 12 + 1 / (6 * (n - 1)) := by
  grind

end ResidualOfAQuadraticWaferDistortion
